import Mathlib

/-!
# Nested dissection: separator sizes and operation counts

Nested dissection orders the factorisation of H − zS (Hamiltonian H, overlap S, non-real energy z) on a d-dimensional grid with bb orbitals per site. Sites two or more steps apart along any axis are uncoupled. A box with λ−1 sites per side (λ a power of 2) is split by its central cuts, the separator, into 2^d children, eliminated first. Its front, treated as dense, comprises the separator and at most the shell, the surrounding layer of sites. The operation bound obeys T(N) = 2^d·T(N/2^d) + c·N^(3(d−1)/d), with size N = λ^d and c = (19/6)(bb·d)³.

The variable x is λ in the site counts, N in the recurrences, and 2^j in the sum over dissection level j (top: j=0). For a wire, MM counts the sites per cross-section, and the size nn is MM times (number of cross-sections + 1).
-/

open Real

namespace NestedDissectionSeparatorSizesAndOperation

/-- Along one axis, two child boxes of x/2 − 1 sites each and the one site of the central cut make up the x − 1 sites of the parent box. -/
theorem two_children_and_cut_span_box_side (x : ℝ) (hx : 0 < x) :
    2 * (x / 2 - 1) + 1 = x - 1 := by
  ring

/-- In two dimensions, a box of (x − 1)² sites less the (x − 2)² sites of its children leaves a separator of 2x − 3 sites. -/
theorem separator_site_count_2d (x : ℝ) (hx : 0 < x) :
    (x - 1) ^ 2 - (x - 2) ^ 2 = 2 * x - 3 := by
  ring

/-- In three dimensions, a box of (x − 1)³ sites less the (x − 2)³ sites of its children leaves a separator of 3x² − 9x + 7 sites. -/
theorem separator_site_count_3d (x : ℝ) (hx : 0 < x) :
    (x - 1) ^ 3 - (x - 2) ^ 3 = 3 * x ^ 2 - 9 * x + 7 := by
  ring

/-- In two dimensions, the separator and a complete shell together hold (x + 1)² − (x − 2)² = 6x − 3 sites. -/
theorem separator_plus_shell_site_count_2d (x : ℝ) (hx : 0 < x) :
    (x + 1) ^ 2 - (x - 2) ^ 2 = 6 * x - 3 := by
  ring

/-- In three dimensions, the separator and a complete shell together hold (x + 1)³ − (x − 2)³ = 9x² − 9x + 9 sites. -/
theorem separator_plus_shell_site_count_3d (x : ℝ) (hx : 0 < x) :
    (x + 1) ^ 3 - (x - 2) ^ 3 = 9 * x ^ 2 - 9 * x + 9 := by
  ring

/-- In units of c, the expression T(x) = 2(x^(3/2) − x) satisfies the two-dimensional recurrence for the operation bound at size x, T(x) = 4T(x/4) + x^(3/2). -/
theorem operation_bound_satisfies_recurrence_2d (x : ℝ) (hx : 0 < x) :
    4 * 2 * ((√(x / 4)) ^ 3 - x / 4) + (√x) ^ 3 = 2 * ((√x) ^ 3 - x) := by
  simp
  ring

/-- In units of c, the expression T(x) = (8/7)(x² − x) satisfies the three-dimensional recurrence for the operation bound at size x, T(x) = 8T(x/8) + x². -/
theorem operation_bound_satisfies_recurrence_3d (x : ℝ) (hx : 0 < x) :
    8 * (8 / 7) * ((x / 8) ^ 2 - x / 8) + x ^ 2 = 8 / 7 * (x ^ 2 - x) := by
  ring

/-- For a wire with each cross-section merged into one site of bb·MM orbitals, the operation bound per front, (19/6)(bb·MM)³, times the chain size nn/MM equals (19/6)·bb³·nn·MM². -/
theorem wire_operation_bound_eq (bb nn MM : ℝ) (hbb : 0 < bb) (hnn : 0 < nn) (hMM : 0 < MM) :
    19 / 6 * (bb * MM) ^ 3 * (nn / MM) = 19 / 6 * bb ^ 3 * nn * MM ^ 2 := by
  field_simp

/-- For a wire with each cross-section merged into one site of bb·MM orbitals, the storage bound per front, 3(bb·MM)², times the chain size nn/MM equals 3·bb²·nn·MM. -/
theorem wire_storage_bound_eq (bb nn MM : ℝ) (hbb : 0 < bb) (hnn : 0 < nn) (hMM : 0 < MM) :
    3 * (bb * MM) ^ 2 * (nn / MM) = 3 * bb ^ 2 * nn * MM := by
  field_simp

/-- At level j ≥ 1 of a slab dissected as a plane, with x = 2^j, the 4 corner, 4(x − 2) edge and (x − 2)² interior boxes have weights 4³ − 2³, 5³ − 3³ and 6³ − 4³, the coefficients of λ³ in (front size)³ − (shell size)³ with sizes counted in columns of sites. These weights add up to 152x² − 216x + 48. -/
theorem slab_level_sum_of_leading_operation_weights (x : ℝ) (hx : 0 < x) :
    4 * (4 ^ 3 - 2 ^ 3) + 4 * (x - 2) * (5 ^ 3 - 3 ^ 3) + (x - 2) ^ 2 * (6 ^ 3 - 4 ^ 3) = 152 * x ^ 2 - 216 * x + 48 := by
  ring

end NestedDissectionSeparatorSizesAndOperation
